import Mathlib

/-!
# Mean free path and hot-electron tail slope in a nonparabolic band

Electrons in a uniform, steady field occupy one spherical band with ħ²k²/(2m) = x + b·x². Here x > 0 is the kinetic energy measured from the band edge, b > 0 is the nonparabolicity coefficient (an inverse energy), k is the wave number and m is the mass in the dispersion relation. Thus √(x + b·x²) is the scaled wave number ħk/√(2m).

Collisions are isotropic, remove a fixed small energy, and occur at a rate proportional to the density of states. The mean free path, velocity divided by collision rate, is then proportional to 1/(k²·(dk/dx)²). With f₀ the isotropic part of the occupation per state, the tail slope −d ln f₀/dx is, to leading order in the energy loss, proportional to the inverse square of the mean free path, and so to (1 + 2·b·x)⁴.
-/

open Real

namespace MeanFreePathAndHotElectron

/-- The inverse product of the squared scaled wave number and the square of its energy derivative equals 4/(1 + 2·b·x)². This is the mean free path up to an energy-independent factor. -/
theorem mean_free_path_energy_dependence (x b : ℝ) (hx : 0 < x) (hb : 0 < b)
    (hne : (x + b * x ^ 2) * (deriv (fun x ↦ √(x + b * x ^ 2)) x) ^ 2 ≠ 0) :
    1 / ((x + b * x ^ 2) * (deriv (fun x ↦ √(x + b * x ^ 2)) x) ^ 2) = 4 / (1 + 2 * b * x) ^ 2 := by
  have hder : HasDerivAt (fun x ↦ √(x + b * x ^ 2)) _ x :=
    ((hasDerivAt_id' _).fun_add (((hasDerivAt_id' _).fun_pow 2).const_mul b)).sqrt (by positivity)
  rw [hder.deriv]
  field_simp
  rw [Real.sq_sqrt (by positivity)]
  ring

/-- The logarithmic derivative, with respect to ln x, of the tail-slope factor (1 + 2·b·x)⁴ is 4·2·b·x/(1 + 2·b·x). -/
theorem tail_slope_logarithmic_derivative (x b : ℝ) (hx : 0 < x) (hb : 0 < b) :
    x * deriv (fun x ↦ log ((1 + 2 * b * x) ^ 4)) x = 4 * (2 * b * x / (1 + 2 * b * x)) := by
  have hder : HasDerivAt (fun x ↦ log ((1 + 2 * b * x) ^ 4)) _ x :=
    ((((hasDerivAt_id' _).const_mul (2 * b)).const_add 1).fun_pow 4).log (by positivity)
  rw [hder.deriv]
  field_simp
  ring

end MeanFreePathAndHotElectron
